import Mathlib

/-!
# Derivatives of the incoherent image of a binary grating

A thin binary grating of pitch p has clear spaces of width wₘ (at wafer scale), one centred on x = 0; d = wₘ/p is the clear fraction. It is imaged incoherently in scalar optics at wavelength λ, through a uniform circular pupil of numerical aperture NA, with no aberration except defocus. For λ/(2NA) < p ≤ λ/NA only the mean and the first harmonic of the transmittance pass. The intensity at image position x, normalised to 1 for a clear mask, is then

I = d + (2m/π)·sin(πd)·cos(2πx/p).

Here m is the optical transfer factor of the first harmonic, which depends on pitch and defocus but not on x or d. The theorems take this expression as given and differentiate it. Its derivatives with respect to x and wₘ enter the normalised image log-slope and the mask error enhancement factor.
-/

open Real

namespace DerivativesOfTheIncoherentImageOf

/-- For positive x, p, m and d, the slope of the image intensity with respect to position is ∂I/∂x = −(4m/p)·sin(πd)·sin(2πx/p). -/
theorem image_intensity_deriv_position (x p m d : ℝ) (hx : 0 < x) (hp : 0 < p) (hm : 0 < m) (hd : 0 < d) :
    deriv (fun x ↦ d + 2 * m / π * sin (π * d) * cos (2 * π * x / p)) x = (-4) * m / p * sin (π * d) * sin (2 * π * x / p) := by
  have hder : HasDerivAt (fun x ↦ d + 2 * m / π * sin (π * d) * cos (2 * π * x / p)) _ x :=
    ((((hasDerivAt_id' _).const_mul (2 * π)).div_const p).cos.const_mul (2 * m / π * sin (π * d))).const_add d
  rw [hder.deriv]
  field_simp
  ring

/-- For positive x, p, m and d, the derivative of the image intensity with respect to the mask space width at fixed x, p and m, written as (∂I/∂d)/p, equals [1 + 2m·cos(πd)·cos(2πx/p)]/p. -/
theorem image_intensity_deriv_mask_width (x p m d : ℝ) (hx : 0 < x) (hp : 0 < p) (hm : 0 < m) (hd : 0 < d) :
    deriv (fun d ↦ d + 2 * m / π * sin (π * d) * cos (2 * π * x / p)) d / p = (1 + 2 * m * cos (π * d) * cos (2 * π * x / p)) / p := by
  have hder : HasDerivAt (fun d ↦ d + 2 * m / π * sin (π * d) * cos (2 * π * x / p)) _ d :=
    (hasDerivAt_id' _).fun_add ((((hasDerivAt_id' _).const_mul π).sin.const_mul (2 * m / π)).mul_const (cos (2 * π * x / p)))
  rw [hder.deriv]
  field_simp

end DerivativesOfTheIncoherentImageOf
